# For a positive indicial exponent, the Frobenius coefficients of the Dirac–Coulomb radial pair are unique up to a factor

Q: An electron in the field of a point nucleus obeys two coupled radial Dirac equations. You replace their solutions by two sequences of real numbers. What entitles you to do that?

A: The form of the equations at the nucleus. Their coefficients grow no faster than $1/r$ there, so one can look for solutions that are a power of $r$ times a power series. In units $\hbar=c=1$, with potential $-a/r$, the equations are

$$P'=-\frac{k}{r}P+\Big(E+m+\frac{a}{r}\Big)Q,\qquad Q'=\frac{k}{r}Q+\Big(m-E-\frac{a}{r}\Big)P .$$

Here $P$ and $Q$ are $r$ times the large and small radial functions, $m$ is the mass, $E$ the energy including rest energy, and $a$ the Coulomb strength $Z\alpha$, with $Z$ the nuclear charge number and $\alpha$ the fine-structure constant. The angular quantum number, usually written $\kappa$, is $k$, with $k=-1$ for $s_{1/2}$. Near $r=0$ we try

$$P=\sum_{n\ge0}p_n r^{g+n},\qquad Q=\sum_{n\ge0}q_n r^{g+n},$$

where $g$ is the exponent often called $\gamma$. Comparing the coefficients of $r^{g+n-1}$ gives

$$(g+n+k)p_n-aq_n=(E+m)q_{n-1},\qquad ap_n+(g+n-k)q_n=(m-E)p_{n-1},$$

with $p_{-1}=q_{-1}=0$. The formal statement is about this recurrence, and a separate theorem leads back to the differential equations.

```lean
import Mathlib

open Finset

namespace DiracCoulombFrobenius

noncomputable section

variable {a k m E g : ℝ}
```

Q: Natural numbers have no $-1$. How does the first equation come out right?

A: `prev` shifts a sequence by one place and puts zero in front, so `prev q n` is $q_{n-1}$, and is $0$ at $n=0$.

```lean
/-- The coefficient of the preceding order, with zero before the first term. -/
def prev (u : ℕ → ℝ) : ℕ → ℝ
  | 0 => 0
  | n + 1 => u n
```

`IsFrobenius a k m E g p q` then says that both equations hold at every order. All parameters are real. In the physics $k$ is a nonzero integer, but nothing below uses that.

```lean
/-- The Frobenius recurrence for the coefficients of the radial pair in a point-Coulomb field of
strength `a`, with angular quantum number `k`, mass `m`, energy `E` and leading exponent `g`. -/
def IsFrobenius (a k m E g : ℝ) (p q : ℕ → ℝ) : Prop :=
  ∀ n : ℕ, (g + n + k) * p n - a * q n = (E + m) * prev q n ∧
    a * p n + (g + n - k) * q n = (m - E) * prev p n
```

The functions themselves enter as sums truncated after order $N$, with real powers of $r$, since $g$ is rarely an integer.

```lean
/-- The series `∑ uₙ r^(g+n)` truncated after order `N`, for `r > 0`. -/
def partialSum (g : ℝ) (u : ℕ → ℝ) (N : ℕ) (r : ℝ) : ℝ :=
  ∑ n ∈ range (N + 1), u n * r ^ (g + (n : ℝ))
```

Q: Who chooses $g$?

A: The equations at $n=0$ do. They read $(g+k)p_0-aq_0=0$ and $ap_0+(g-k)q_0=0$. Multiply the first by $g-k$, the second by $a$, and add: $(g^2-k^2+a^2)p_0=0$. Eliminating $p_0$ instead gives the same factor times $q_0$. If either coefficient is nonzero, then $g^2=k^2-a^2$.

Conversely, if $g^2=k^2-a^2$, the pair $(a,\,g+k)$ solves both equations. If that pair happens to vanish, $(1,0)$ does.

```lean
/-- The indicial equation: a nonzero leading pair exists exactly when `g² = k² - a²`. -/
theorem indicial_equation :
    (∃ p₀ q₀ : ℝ, (p₀ ≠ 0 ∨ q₀ ≠ 0) ∧
      (g + k) * p₀ - a * q₀ = 0 ∧ a * p₀ + (g - k) * q₀ = 0) ↔ g ^ 2 = k ^ 2 - a ^ 2 := by
  constructor
  · rintro ⟨p, q, hp | hq, h1, h2⟩
    · exact mul_left_cancel₀ hp (by linear_combination (g - k) * h1 + a * h2)
    · exact mul_left_cancel₀ hq (by linear_combination (g + k) * h2 - a * h1)
  · intro h
    by_cases hz : a = 0 ∧ g + k = 0
    · exact ⟨1, 0, Or.inl one_ne_zero, by linear_combination hz.2, by linear_combination hz.1⟩
    · exact ⟨a, g + k, not_and_or.mp hz, by ring, by linear_combination h⟩
```

The two `linear_combination` calls in the first half are these eliminations, and `mul_left_cancel₀` removes the nonzero coefficient. The case split on `hz` chooses between the two explicit pairs.

Q: A good start can still fail at a later order.

A: It fails only if the matrix of some step is singular. Its determinant is

$$(g+n+k)(g+n-k)+a^2=(g+n)^2-g^2=n(2g+n).$$

```lean
/-- When `g² = k² - a²`, the determinant of the `n`-th step is `n(2g+n)`. -/
theorem step_det (hi : g ^ 2 = k ^ 2 - a ^ 2) (n : ℕ) :
    (!![g + n + k, -a; a, g + n - k] : Matrix (Fin 2) (Fin 2) ℝ).det = n * (2 * g + n) := by
  rw [Matrix.det_fin_two_of]
  linear_combination hi
```

For $g>0$ and $n\ge1$ this is positive. Write $D$ for it, and $u,v$ for the right-hand sides. Cramer's rule gives

$$p_n=\frac{(g+n-k)u+av}{D},\qquad q_n=\frac{(g+n+k)v-au}{D}.$$

The proof carries $1/D$ as a number `i`, checks that these values solve the equations, and then eliminates to show that any solution equals them.

```lean
/-- For `g > 0` with `g² = k² - a²`, the pair of equations at any order `n ≠ 0` has exactly one
solution, whatever the right-hand sides. -/
theorem step_unique_solution (hg : 0 < g) (hi : g ^ 2 = k ^ 2 - a ^ 2) {n : ℕ} (hn : n ≠ 0)
    (u v : ℝ) : ∃! x : ℝ × ℝ,
      (g + n + k) * x.1 - a * x.2 = u ∧ a * x.1 + (g + n - k) * x.2 = v := by
  have hn' : (0 : ℝ) < n := Nat.cast_pos.mpr (Nat.pos_of_ne_zero hn)
  have hD : (g + n + k) * (g + n - k) - (-a) * a ≠ 0 := by
    have h := step_det hi n
    rw [Matrix.det_fin_two_of] at h
    rw [h]
    exact (mul_pos hn' (by linarith)).ne'
  -- Cramer's rule, with `i` the inverse of the determinant
  obtain ⟨i, hDi⟩ : ∃ i, ((g + n + k) * (g + n - k) - (-a) * a) * i = 1 :=
    ⟨_, mul_inv_cancel₀ hD⟩
  refine ⟨(((g + n - k) * u + a * v) * i, ((g + n + k) * v - a * u) * i), ⟨?_, ?_⟩, ?_⟩
  · linear_combination u * hDi
  · linear_combination v * hDi
  · rintro ⟨x, y⟩ ⟨h1, h2⟩
    refine Prod.ext ?_ ?_
    · linear_combination i * ((g + n - k) * h1 + a * h2) - x * hDi
    · linear_combination i * ((g + n + k) * h2 - a * h1) - y * hDi
```

Q: What does assuming $g>0$ mean physically?

A: It selects the branch on which $P$ and $Q$ vanish at the nucleus. Together with $g^2=k^2-a^2$ it requires $|a|<|k|$, so the field must not be too strong for the given angular momentum.

Q: And the whole sequence?

A: Start from an admissible $(p_0,q_0)$ and solve one step after another. Each step has one answer, so the sequence exists, and two sequences with the same start agree at every order by induction. The zero pair is allowed too, and extends only to the zero sequence.

```lean
/-- For `g > 0` with `g² = k² - a²`, every leading pair that solves the equations of order zero
extends to exactly one solution of the whole recurrence. -/
theorem existsUnique_frobenius (hg : 0 < g) (hi : g ^ 2 = k ^ 2 - a ^ 2) {p₀ q₀ : ℝ}
    (h1 : (g + k) * p₀ - a * q₀ = 0) (h2 : a * p₀ + (g - k) * q₀ = 0) :
    ∃! x : ℕ → ℝ × ℝ, x 0 = (p₀, q₀) ∧
      IsFrobenius a k m E g (fun n => (x n).1) (fun n => (x n).2) := by
  choose F hF using fun (n : ℕ) (y : ℝ × ℝ) =>
    (step_unique_solution hg hi (Nat.succ_ne_zero n) ((E + m) * y.2) ((m - E) * y.1)).exists
  obtain ⟨x, hx0, hxs⟩ : ∃ x : ℕ → ℝ × ℝ, x 0 = (p₀, q₀) ∧ ∀ n, x (n + 1) = F n (x n) :=
    ⟨fun n => Nat.rec (motive := fun _ => ℝ × ℝ) (p₀, q₀) F n, rfl, fun _ => rfl⟩
  have hx : IsFrobenius a k m E g (fun n => (x n).1) (fun n => (x n).2) := by
    intro n
    cases n with
    | zero =>
      have hp : (x 0).1 = p₀ := by rw [hx0]
      have hq : (x 0).2 = q₀ := by rw [hx0]
      change (g + ((0 : ℕ) : ℝ) + k) * (x 0).1 - a * (x 0).2 = (E + m) * 0 ∧
        a * (x 0).1 + (g + ((0 : ℕ) : ℝ) - k) * (x 0).2 = (m - E) * 0
      rw [hp, hq, Nat.cast_zero]
      exact ⟨by linear_combination h1, by linear_combination h2⟩
    | succ n =>
      have h := hF n (x n)
      rw [← hxs n] at h
      exact h
  refine ⟨x, ⟨hx0, hx⟩, ?_⟩
  rintro y ⟨hy0, hy⟩
  funext n
  induction n with
  | zero => rw [hy0, hx0]
  | succ n ih =>
    exact (step_unique_solution hg hi (Nat.succ_ne_zero n)
      ((E + m) * (x n).2) ((m - E) * (x n).1)).unique
      (by rw [← ih]; exact hy (n + 1)) (hx (n + 1))
```

In the proof, `choose` turns the solvability of each step into a function `F`, recursion on `F` builds the sequence, and the closing induction proves uniqueness. The energy is arbitrary: bound-state energies come from a condition at large $r$, which the recurrence doesn't contain.

Q: You fixed the leading pair. Could two different leading pairs give physically different solutions?

A: Not for $g>0$. First read off the equations at order zero for any solution.

```lean
/-- The leading pair of any solution of the recurrence solves the homogeneous equations. -/
theorem leading_equations {p q : ℕ → ℝ} (h : IsFrobenius a k m E g p q) :
    (g + k) * p 0 - a * q 0 = 0 ∧ a * p 0 + (g - k) * q 0 = 0 := by
  have h1 : (g + ((0 : ℕ) : ℝ) + k) * p 0 - a * q 0 = (E + m) * 0 := (h 0).1
  have h2 : a * p 0 + (g + ((0 : ℕ) : ℝ) - k) * q 0 = (m - E) * 0 := (h 0).2
  rw [Nat.cast_zero] at h1 h2
  exact ⟨by linear_combination h1, by linear_combination h2⟩
```

Let $(p,q)$ and $(p',q')$ be two solutions, where the prime now labels the second one and isn't a derivative. Combining their four leading equations gives

$$2g\,(p_0q'_0-p'_0q_0)=0,$$

so the leading pairs are parallel. If $(p_0,q_0)\neq(0,0)$, then $(p'_0,q'_0)=c\,(p_0,q_0)$ with

$$c=\frac{p_0p'_0+q_0q'_0}{p_0^2+q_0^2}.$$

If the factor $c$ relates the solutions at order $n$, then $c\,(p_{n+1},q_{n+1})$ and $(p'_{n+1},q'_{n+1})$ solve the same step, and so are equal.

```lean
/-- For `g > 0` with `g² = k² - a²`, every solution of the recurrence is a constant multiple of
any given solution with nonzero leading pair. -/
theorem unique_up_to_scale (hg : 0 < g) (hi : g ^ 2 = k ^ 2 - a ^ 2) {p q p' q' : ℕ → ℝ}
    (h : IsFrobenius a k m E g p q) (h' : IsFrobenius a k m E g p' q')
    (hne : p 0 ≠ 0 ∨ q 0 ≠ 0) : ∃ c : ℝ, ∀ n, p' n = c * p n ∧ q' n = c * q n := by
  obtain ⟨h1, h2⟩ := leading_equations h
  obtain ⟨h1', h2'⟩ := leading_equations h'
  -- the two leading pairs are parallel
  have hgD : g * (p 0 * q' 0 - p' 0 * q 0) = 0 := by
    linear_combination (q' 0 * h1 - q 0 * h1' + p 0 * h2' - p' 0 * h2) / 2
  have hD := (mul_eq_zero.mp hgD).resolve_left hg.ne'
  have hN : p 0 ^ 2 + q 0 ^ 2 ≠ 0 := by
    rcases hne with hp | hq <;> positivity
  obtain ⟨i, hNi⟩ : ∃ i, (p 0 ^ 2 + q 0 ^ 2) * i = 1 := ⟨_, mul_inv_cancel₀ hN⟩
  obtain ⟨c, hc1, hc2⟩ : ∃ c : ℝ, p' 0 = c * p 0 ∧ q' 0 = c * q 0 :=
    ⟨(p 0 * p' 0 + q 0 * q' 0) * i,
      by linear_combination -p' 0 * hNi - i * q 0 * hD,
      by linear_combination -q' 0 * hNi + i * p 0 * hD⟩
  refine ⟨c, fun n => ?_⟩
  induction n with
  | zero => exact ⟨hc1, hc2⟩
  | succ n ih =>
    have s1 : (g + ((n + 1 : ℕ) : ℝ) + k) * p (n + 1) - a * q (n + 1) = (E + m) * q n :=
      (h (n + 1)).1
    have s2 : a * p (n + 1) + (g + ((n + 1 : ℕ) : ℝ) - k) * q (n + 1) = (m - E) * p n :=
      (h (n + 1)).2
    have e1 : (g + ((n + 1 : ℕ) : ℝ) + k) * (c * p (n + 1)) - a * (c * q (n + 1))
        = (E + m) * q' n := by linear_combination c * s1 - (E + m) * ih.2
    have e2 : a * (c * p (n + 1)) + (g + ((n + 1 : ℕ) : ℝ) - k) * (c * q (n + 1))
        = (m - E) * p' n := by linear_combination c * s2 - (m - E) * ih.1
    have key : (p' (n + 1), q' (n + 1)) = (c * p (n + 1), c * q (n + 1)) :=
      (step_unique_solution hg hi (Nat.succ_ne_zero n)
        ((E + m) * q' n) ((m - E) * p' n)).unique (h' (n + 1)) ⟨e1, e2⟩
    exact Prod.mk.inj key
```

The term `hgD` is the parallelism, and `key` applies the uniqueness of the step. What remains free is the overall normalisation.

Q: So far this is algebra. Where are the differential equations?

A: Take generic sequences with $(g+n+\kappa)u_n-\alpha v_n=\beta v_{n-1}$. Here $\kappa,\alpha,\beta$ are only placeholders, and $\alpha$ isn't the fine-structure constant. Let $U_N$ and $V_N$ be the truncated sums. Then

$$U_N'=\sum_{n=0}^{N}(g+n)u_n r^{g+n-1}
=-\frac{\kappa}{r}U_N+\frac{\alpha}{r}V_N+\beta\sum_{n=1}^{N}v_{n-1}r^{g+n-1}.$$

The last sum is $V_N$ without its top term, so

$$U_N'=-\frac{\kappa}{r}U_N+\Big(\beta+\frac{\alpha}{r}\Big)V_N-\beta v_N r^{g+N}.$$

```lean
/-- If `(g+n+κ)uₙ - αvₙ = βvₙ₋₁` at every order, the truncated series satisfy
`U' = -(κ/r)U + (β+α/r)V` at `r > 0` up to the single term `βv_N r^(g+N)`. -/
theorem hasDerivAt_partialSum {κ α β r : ℝ} {u v : ℕ → ℝ} (hr : 0 < r)
    (h : ∀ n : ℕ, (g + n + κ) * u n - α * v n = β * prev v n) (N : ℕ) :
    HasDerivAt (partialSum g u N) (-(κ / r) * partialSum g u N r
      + (β + α / r) * partialSum g v N r - β * v N * r ^ (g + (N : ℝ))) r := by
  have heq : ∑ n ∈ range (N + 1), u n * ((g + (n : ℝ)) * (r ^ (g + (n : ℝ)) / r))
      = -(κ / r) * partialSum g u N r + (β + α / r) * partialSum g v N r
        - β * v N * r ^ (g + (N : ℝ)) := by
    unfold partialSum
    induction N with
    | zero =>
      have h0 : (g + ((0 : ℕ) : ℝ) + κ) * u 0 - α * v 0 = β * 0 := h 0
      simp only [zero_add, Finset.sum_range_one]
      linear_combination (r ^ (g + ((0 : ℕ) : ℝ)) / r) * h0
    | succ N ih =>
      have hs : (g + ((N + 1 : ℕ) : ℝ) + κ) * u (N + 1) - α * v (N + 1) = β * v N := h (N + 1)
      have hR : r ^ (g + ((N + 1 : ℕ) : ℝ)) / r = r ^ (g + (N : ℝ)) := by
        rw [← Real.rpow_sub_one hr.ne']
        congr 1
        push_cast
        ring
      simp only [Finset.sum_range_succ] at ih ⊢
      -- neighbouring orders cancel by the recurrence
      linear_combination ih + r ^ (g + (N : ℝ)) * hs
        + ((g + ((N + 1 : ℕ) : ℝ) + κ) * u (N + 1) - α * v (N + 1)) * hR
  have hd : HasDerivAt (fun s : ℝ => ∑ n ∈ range (N + 1), u n * s ^ (g + (n : ℝ)))
      (∑ n ∈ range (N + 1), u n * ((g + (n : ℝ)) * r ^ (g + (n : ℝ) - 1))) r :=
    HasDerivAt.fun_sum fun n _ =>
      (Real.hasDerivAt_rpow_const (Or.inl hr.ne')).const_mul (u n)
  simp only [Real.rpow_sub_one hr.ne'] at hd
  exact hd.congr_deriv heq
```

Lean proves the identity `heq` by induction on $N$, where neighbouring orders cancel, and `hd` supplies the derivative term by term. `HasDerivAt` states that the derivative exists at $r$ and has the given value.

The first radial equation is the case $\kappa=k$, $\alpha=a$, $\beta=E+m$. The second swaps the two sequences and takes $\kappa=-k$, $\alpha=-a$, $\beta=m-E$.

```lean
/-- At `r > 0` the truncated series of a solution of the recurrence satisfy both radial Dirac
equations with potential `-a/r`, up to one explicit term of the last order in each. -/
theorem radial_dirac_truncated {r : ℝ} {p q : ℕ → ℝ} (hr : 0 < r)
    (h : IsFrobenius a k m E g p q) (N : ℕ) :
    HasDerivAt (partialSum g p N) (-(k / r) * partialSum g p N r
      + (E + m + a / r) * partialSum g q N r - (E + m) * q N * r ^ (g + (N : ℝ))) r ∧
    HasDerivAt (partialSum g q N) (k / r * partialSum g q N r
      + (m - E - a / r) * partialSum g p N r - (m - E) * p N * r ^ (g + (N : ℝ))) r := by
  refine ⟨hasDerivAt_partialSum hr (fun n => (h n).1) N, ?_⟩
  have h2 : ∀ n : ℕ, (g + n + -k) * q n - (-a) * p n = (m - E) * prev p n :=
    fun n => by linear_combination (h n).2
  exact (hasDerivAt_partialSum hr h2 N).congr_deriv (by ring)
```

Q: Truncated sums with a remainder are still not a solution.

A: That is the step left to you: letting $N\to\infty$, with convergence of the series and of its derivative. The usual argument is that the inverse of the step matrix is of order $1/n$, so the coefficients are bounded by a constant times $C^n/n!$ for some $C$; this estimate is ordinary analysis that I add here without a formal proof.

For one electron and a point nucleus, the truncated sums can supply starting values near $r=0$ for outward numerical integration of the radial equations, and the theorem gives the residual they leave.

Q: Show me a state I recognise.

A: Take $k=-1$, $g^2=1-a^2$ and $E=mg$. With $c_n=(-ma)^n/n!$, now a sequence and not the factor above, the claim is that $p_n=(1+g)c_n$ and $q_n=-ac_n$ solve the recurrence. At order zero the first equation is $(g^2-1+a^2)c_0=0$, and the second is $a(1+g)c_0-a(g+1)c_0=0$. For $n\ge1$ use $nc_n=-ma\,c_{n-1}$:

$$(g+n-1)(1+g)c_n+a^2c_n=n(1+g)c_n=-ma(1+g)c_{n-1}=(E+m)q_{n-1},$$

$$a(1+g)c_n-a(g+n+1)c_n=-an\,c_n=ma^2c_{n-1}=(m-E)p_{n-1}.$$

The last equality uses $a^2=(1-g)(1+g)$.

```lean
/-- For `k = -1`, `g² = 1 - a²` and `E = mg`, the Taylor coefficients of `exp(-mar)` times the
pair `(1+g, -a)` solve the recurrence. -/
theorem exponential_solution (hi : g ^ 2 = 1 - a ^ 2) :
    IsFrobenius a (-1) m (m * g) g
      (fun n => (1 + g) * ((-(m * a)) ^ n / (n.factorial : ℝ)))
      (fun n => -a * ((-(m * a)) ^ n / (n.factorial : ℝ))) := by
  obtain ⟨c, hc⟩ : ∃ c : ℕ → ℝ, c = fun n => (-(m * a)) ^ n / (n.factorial : ℝ) := ⟨_, rfl⟩
  have hstep : ∀ n : ℕ, ((n + 1 : ℕ) : ℝ) * c (n + 1) = -(m * a) * c n := by
    intro n
    have hf : (n.factorial : ℝ) ≠ 0 := Nat.cast_ne_zero.mpr n.factorial_ne_zero
    have hn : (n : ℝ) + 1 ≠ 0 := by positivity
    simp only [hc, Nat.factorial_succ, pow_succ, Nat.cast_mul, Nat.cast_add, Nat.cast_one]
    field_simp
  have hsol : IsFrobenius a (-1) m (m * g) g (fun n => (1 + g) * c n) (fun n => -a * c n) := by
    intro n
    cases n with
    | zero =>
      change (g + ((0 : ℕ) : ℝ) + -1) * ((1 + g) * c 0) - a * (-a * c 0) = (m * g + m) * 0 ∧
        a * ((1 + g) * c 0) + (g + ((0 : ℕ) : ℝ) - -1) * (-a * c 0) = (m - m * g) * 0
      rw [Nat.cast_zero]
      exact ⟨by linear_combination c 0 * hi, by ring⟩
    | succ n =>
      change (g + ((n + 1 : ℕ) : ℝ) + -1) * ((1 + g) * c (n + 1)) - a * (-a * c (n + 1))
          = (m * g + m) * (-a * c n) ∧
        a * ((1 + g) * c (n + 1)) + (g + ((n + 1 : ℕ) : ℝ) - -1) * (-a * c (n + 1))
          = (m - m * g) * ((1 + g) * c n)
      exact ⟨by linear_combination c (n + 1) * hi + (1 + g) * hstep n,
        by linear_combination m * c n * hi - a * hstep n⟩
  rw [hc] at hsol
  exact hsol

end

end DiracCoulombFrobenius
```

The relation between neighbouring coefficients is `hstep`, and the two cases of `hsol` are the checks above.

These are the Taylor coefficients of $(1+g,\,-a)\,e^{-mar}$. For $m>0$, $0<a<1$ and $g>0$, multiplying by $r^g$ gives the familiar $1s_{1/2}$ ground state, not yet normalised. The condition $\int_0^\infty(P^2+Q^2)\,dr=1$ gives

$$\binom{P}{Q}=\sqrt{\frac{(2ma)^{2g+1}}{2(1+g)\,\Gamma(2g+1)}}\;r^g e^{-mar}\binom{1+g}{-a}.$$

```lean
#print axioms DiracCoulombFrobenius.existsUnique_frobenius
#print axioms DiracCoulombFrobenius.unique_up_to_scale
#print axioms DiracCoulombFrobenius.radial_dirac_truncated
#print axioms DiracCoulombFrobenius.exponential_solution
```

```
'DiracCoulombFrobenius.existsUnique_frobenius' depends on axioms: [propext, Classical.choice, Quot.sound]
'DiracCoulombFrobenius.unique_up_to_scale' depends on axioms: [propext, Classical.choice, Quot.sound]
'DiracCoulombFrobenius.radial_dirac_truncated' depends on axioms: [propext, Classical.choice, Quot.sound]
'DiracCoulombFrobenius.exponential_solution' depends on axioms: [propext, Classical.choice, Quot.sound]
```
